# The influence functional of a finite bath with unitary steps: modulus at most one, and constant while the two paths coincide

## Paths, propagators and the functional

A bath with a finite-dimensional Hilbert space is driven by a system whose value in each time slice is prescribed. The system values form a set $S$, which may be any set: positions on a grid, spin projections, real numbers. A path is a sequence $s=(s_0,s_1,\dots)$ in $S$, in Lean a function `s : ℕ → S`. The type `n` labels a basis of the bath space, so bath operators are matrices of type `Matrix n n ℂ`, and $\dagger$ is written `ᴴ`.

```lean
import Mathlib

open Matrix
open scoped ComplexOrder

namespace DiscreteInfluenceFunctional

noncomputable section

variable {S n : Type*} [Fintype n] [DecidableEq n]
```

For each $x\in S$ the matrix $V(x)$ propagates the bath through one slice while the system holds the value $x$. One may think of $V(x)=e^{-iH_B(x)\,\Delta t/\hbar}$, where $\Delta t$ is the slice length and $H_B(x)$ contains the bath Hamiltonian and its coupling to the system. Along the path $s$ the propagators multiply with later slices on the left:

$$U_0=1,\qquad U_{k+1}=V(s_k)\,U_k,\qquad U_N=V(s_{N-1})\cdots V(s_0).$$

Slices are counted from zero, so $N$ slices use the values $s_0,\dots,s_{N-1}$. The same $V$ serves every slice, but an explicit time dependence fits in if the slice number is made part of the system value.

```lean
/-- The bath propagator along a system path: the ordered product
`V (s (N-1)) * ... * V (s 0)` over the first `N` time slices. -/
def bathProp (V : S → Matrix n n ℂ) (s : ℕ → S) : ℕ → Matrix n n ℂ
  | 0 => 1
  | k + 1 => V (s k) * bathProp V s k
```

A reduced density matrix needs two paths, a forward path $s$ and a backward path $s'$. Write $U'_N$ for the propagator along $s'$ and $r$ for the initial bath matrix. The influence functional after $N$ slices is

$$F_N=\operatorname{tr}\!\left(U_N\,r\,U_N'^{\dagger}\right).$$

Suppose that system and bath start in a product state, that the coupling is diagonal in the system values, and that each time step is split into a system propagator and the bath propagator $V$. Then $F_N$ is the factor by which the bath weights this pair of paths in the path sum for the system; the system's own propagators stay outside it. The definition puts no condition on $r$ or $V$. Those conditions enter as hypotheses of the theorems.

```lean
/-- The influence functional after `N` slices: the trace of the initial bath matrix `r`,
propagated along the path `s` on the left and along the path `s'` on the right. -/
def influence (V : S → Matrix n n ℂ) (r : Matrix n n ℂ) (s s' : ℕ → S) (N : ℕ) : ℂ :=
  (bathProp V s N * r * (bathProp V s' N)ᴴ).trace
```

## Unitary steps preserve the trace

Closed bath dynamics at a fixed system value is expressed by the hypothesis `hV`: every $V(x)$ is unitary. Then $U_N$ is unitary too, because $U_0=1$ is unitary and each further slice multiplies by a unitary matrix. The induction on `N` has these same two cases.

```lean
/-- If every slice propagator is unitary, so is the bath propagator along any path. -/
theorem bathProp_unitary {V : S → Matrix n n ℂ} (hV : ∀ x, V x ∈ unitaryGroup n ℂ)
    (s : ℕ → S) (N : ℕ) : bathProp V s N ∈ unitaryGroup n ℂ := by
  induction N with
  | zero => exact one_mem _
  | succ k ih => exact mul_mem (hV _) ih
```

If $A$ is unitary, cyclicity of the trace gives

$$\operatorname{tr}(A r A^\dagger)=\operatorname{tr}(A^\dagger A\,r)=\operatorname{tr} r .$$

Here $r$ may be any matrix. This generality matters later, when the lemma is applied to an operator that is not a density matrix.

```lean
/-- A unitary evolution preserves the trace of any bath matrix. -/
theorem trace_unitary_conj {A : Matrix n n ℂ} (hA : A ∈ unitaryGroup n ℂ)
    (r : Matrix n n ℂ) : (A * r * Aᴴ).trace = r.trace := by
  have h : Aᴴ * A = 1 := mem_unitaryGroup_iff'.1 hA
  rw [trace_mul_cycle, h, one_mul]
```

## Comparing two propagators up to a phase

Now let $r$ be a density matrix: positive semidefinite (`hr`) and of trace one (`h1`). Take unitary $A$ and $B$ and set $z=\operatorname{tr}(A r B^\dagger)$. Since $r^\dagger=r$,

$$\operatorname{tr}(B r A^\dagger)=\operatorname{tr}\!\left((A r B^\dagger)^\dagger\right)=z^* .$$

Choose a phase $c$ with $|c|=1$ and $z=|z|\,c$; if $z=0$, any phase will do. Expanding the product gives

$$\operatorname{tr}\!\left((A-cB)\,r\,(A-cB)^\dagger\right)=1-c^*z-c\,z^*+|c|^2=2-2|z| ,$$

because $c^*z$ and $c\,z^*$ both equal $|z|$.

In Lean the phase is $e^{i\arg z}$, and `simp only` carries out the expansion. The last line uses `linear_combination`, which deserves a closer look. The tactic proves an equation from known equations: the user supplies a coefficient for each, and `ring` checks that the left side minus the right side of the goal is the corresponding sum of differences. Three equations are available: `hcc` is $c^*c=1$, `hcz` is $|z|c=z$, and `hcz'` is $|z|c^*=z^*$. With the coefficients $1-2|z|$, $c^*$ and $c$ the sum is

$$(1-2|z|)(c^*c-1)+c^*(|z|c-z)+c(|z|c^*-z^*)=c^*c-1+2|z|-c^*z-c\,z^* .$$

The terms in $|z|\,c^*c$ cancel, and what remains is the difference of the two sides of the goal. The tactic needs to know nothing about complex conjugation: $c$, $c^*$, $z$, $z^*$ and $|z|$ are five independent symbols for it, and the three equations carry all the relations between them.

```lean
/-- For a density matrix `r` and unitaries `A`, `B`, some phase `c` makes the trace of
`(A - c B) r (A - c B)ᴴ` equal to `2 - 2 |tr (A r Bᴴ)|`. -/
theorem exists_phase_defect {r A B : Matrix n n ℂ} (hr : r.PosSemidef) (h1 : r.trace = 1)
    (hA : A ∈ unitaryGroup n ℂ) (hB : B ∈ unitaryGroup n ℂ) :
    ∃ c : ℂ, ‖c‖ = 1 ∧ ((A - c • B) * r * (A - c • B)ᴴ).trace
      = ((2 - 2 * ‖(A * r * Bᴴ).trace‖ : ℝ) : ℂ) := by
  have hAA := (trace_unitary_conj hA r).trans h1
  have hBB := (trace_unitary_conj hB r).trans h1
  have hBA : (B * r * Aᴴ).trace = star (A * r * Bᴴ).trace := by
    rw [← trace_conjTranspose, conjTranspose_mul, conjTranspose_mul,
      conjTranspose_conjTranspose, hr.isHermitian.eq, Matrix.mul_assoc]
  generalize hz : (A * r * Bᴴ).trace = z at *
  -- the phase of the overlap
  obtain ⟨c, hc, hcz⟩ : ∃ c : ℂ, ‖c‖ = 1 ∧ (‖z‖ : ℂ) * c = z :=
    ⟨Complex.exp (z.arg * Complex.I), Complex.norm_exp_ofReal_mul_I _,
      Complex.norm_mul_exp_arg_mul_I z⟩
  have hcc : star c * c = 1 := by
    have h := Complex.conj_mul' c
    rw [hc] at h
    simpa using h
  have hcz' : (‖z‖ : ℂ) * star c = star z := by
    have h := congrArg star hcz
    simpa [mul_comm] using h
  refine ⟨c, hc, ?_⟩
  simp only [conjTranspose_sub, conjTranspose_smul, Matrix.sub_mul, Matrix.mul_sub,
    Matrix.smul_mul, Matrix.mul_smul, trace_sub, trace_smul, smul_eq_mul, hAA, hBB, hBA, hz]
  push_cast
  linear_combination (1 - 2 * (‖z‖ : ℂ)) * hcc + star c * hcz + c * hcz'
```

## The bound

For any matrix $X$ the matrix $X r X^\dagger$ is positive semidefinite, so its trace is real and nonnegative. With $X=U_N-cU'_N$ the previous step gives $0\le 2-2|F_N|$, hence

$$|F_N|\le 1 .$$

The proof takes positivity from `mul_mul_conjTranspose_same`, and `linarith` does the final rearrangement.

```lean
/-- For a bath density matrix and unitary slice propagators, the influence functional
never exceeds one in modulus. -/
theorem norm_influence_le_one {V : S → Matrix n n ℂ} (hV : ∀ x, V x ∈ unitaryGroup n ℂ)
    {r : Matrix n n ℂ} (hr : r.PosSemidef) (h1 : r.trace = 1) (s s' : ℕ → S) (N : ℕ) :
    ‖influence V r s s' N‖ ≤ 1 := by
  obtain ⟨c, -, h⟩ := exists_phase_defect hr h1
    (bathProp_unitary hV s N) (bathProp_unitary hV s' N)
  -- the defect is the trace of a positive matrix
  have hp := (hr.mul_mul_conjTranspose_same (bathProp V s N - c • bathProp V s' N)).trace_nonneg
  rw [h, Complex.zero_le_real] at hp
  unfold influence
  linarith
```

Positivity of $r$ can't be weakened to Hermiticity. Take $r=\operatorname{diag}(2,-1)$, which is Hermitian with trace one, and two system values with $V(0)=1$ and $V(1)=\operatorname{diag}(1,-1)$, both unitary. For a single slice with $s_0=0$ and $s'_0=1$ the functional is $F_1=\operatorname{tr}(r\,V(1)^\dagger)=2+1=3$.

## When the modulus is exactly one

The equality case needs a converse to positivity: if $\operatorname{tr}(A r A^\dagger)=0$, then $A r=0$. Let $v_i$ be the vector with components $(v_i)_k=A_{ik}^*$. The diagonal entries are

$$(A r A^\dagger)_{ii}=\sum_{j,k}A_{ij}\,r_{jk}\,A_{ik}^*=v_i^\dagger r\,v_i\ge 0 .$$

Nonnegative numbers with sum zero all vanish, so $v_i^\dagger r v_i=0$ for every $i$. Writing $r=C^\dagger C$ turns this into $\|Cv_i\|^2=0$, and therefore $r v_i=0$. The vectors $r v_i$ are the columns of $rA^\dagger$, so $rA^\dagger=0$, and the adjoint of this equation is $A r=0$.

In the code `hd` states that the diagonal entries vanish and `hv` that $r v_i=0$. The passage from the vanishing expectation value to the vanishing vector is Mathlib's `dotProduct_mulVec_zero_iff`.

```lean
omit [DecidableEq n] in
/-- If `r` is positive semidefinite and `A r Aᴴ` has zero trace, then `A r = 0`. -/
theorem mul_eq_zero_of_trace {r A : Matrix n n ℂ} (hr : r.PosSemidef)
    (h : (A * r * Aᴴ).trace = 0) : A * r = 0 := by
  have hp := hr.mul_mul_conjTranspose_same A
  have hd : ∀ i, (A * r * Aᴴ) i i = 0 := fun i =>
    (Finset.sum_eq_zero_iff_of_nonneg (fun j _ => hp.diag_nonneg (i := j))).1 h i
      (Finset.mem_univ i)
  -- each diagonal entry is an expectation value of `r`
  have hv : ∀ i, r *ᵥ (fun k => star (A i k)) = 0 := fun i => by
    refine (hr.dotProduct_mulVec_zero_iff _).1 ?_
    rw [← hd i, Matrix.mul_assoc]
    simp [Matrix.mul_apply, mulVec, dotProduct]
  have h0 : r * Aᴴ = 0 := by
    ext j i
    simpa [Matrix.mul_apply, mulVec, dotProduct] using congrFun (hv i) j
  have h2 := congrArg conjTranspose h0
  rwa [conjTranspose_mul, conjTranspose_conjTranspose, hr.isHermitian.eq,
    conjTranspose_zero] at h2
```

Suppose now that $|F_N|=1$. Then $2-2|F_N|=0$, and the lemma, applied to $U_N-cU'_N$, gives

$$U_N\,r=c\,U'_N\,r .$$

Conversely, if this holds for some phase $c$, then $F_N=c\operatorname{tr}(U'_N r U_N'^\dagger)=c$, which has modulus one. The two directions are the two branches after `constructor`.

For a pure bath state $r=|\psi\rangle\langle\psi|$ the condition reads $U_N|\psi\rangle=c\,U'_N|\psi\rangle$: the bath ends in the same physical state along both paths and keeps no record of which one was taken. Any smaller modulus means that the bath suppresses the interference between them.

```lean
/-- For a bath density matrix and unitary slice propagators, the influence functional has
modulus one exactly when the two path propagators act alike on `r` up to a phase. -/
theorem norm_influence_eq_one_iff {V : S → Matrix n n ℂ}
    (hV : ∀ x, V x ∈ unitaryGroup n ℂ) {r : Matrix n n ℂ} (hr : r.PosSemidef)
    (h1 : r.trace = 1) (s s' : ℕ → S) (N : ℕ) :
    ‖influence V r s s' N‖ = 1 ↔
      ∃ c : ℂ, ‖c‖ = 1 ∧ bathProp V s N * r = c • (bathProp V s' N * r) := by
  constructor
  · intro hF
    obtain ⟨c, hc, h⟩ := exists_phase_defect hr h1
      (bathProp_unitary hV s N) (bathProp_unitary hV s' N)
    unfold influence at hF
    rw [hF] at h
    have h0 := mul_eq_zero_of_trace hr (h.trans (by norm_num))
    rw [Matrix.sub_mul, Matrix.smul_mul] at h0
    exact ⟨c, hc, sub_eq_zero.1 h0⟩
  · rintro ⟨c, hc, h⟩
    rw [influence, h, Matrix.smul_mul, trace_smul,
      trace_unitary_conj (bathProp_unitary hV s' N), h1, smul_eq_mul, mul_one, hc]
```

## Slices on which the paths agree

Let $m\le N$ and let $s_k=s'_k$ for all $k$ with $m\le k<N$. For such a $k$ the newest propagator is the same on both sides, and

$$F_{k+1}=\operatorname{tr}\!\left(V(s_k)\,U_k r U_k'^\dagger\,V(s_k)^\dagger\right)=\operatorname{tr}\!\left(U_k r U_k'^\dagger\right)=F_k .$$

Repeating this from $k=m$ to $k=N-1$ gives $F_N=F_m$. The operator $U_k r U_k'^\dagger$ is in general not Hermitian, which is why trace preservation was stated for arbitrary matrices. Since that lemma holds for every matrix, $r$ needs no hypothesis here. If $m=0$ the paths agree throughout, and $F_N=\operatorname{tr} r$, which is one for a density matrix.

Lean runs the induction upwards from $m$ with `Nat.le_induction`. The base case is `rfl`, and in the step `e` is trace preservation for the shared propagator.

```lean
/-- With unitary slice propagators, if `m ≤ N` and the two paths agree on every slice `k` with
`m ≤ k < N`, the influence functional after `N` slices equals its value after `m` slices. -/
theorem influence_truncate {V : S → Matrix n n ℂ} (hV : ∀ x, V x ∈ unitaryGroup n ℂ)
    (r : Matrix n n ℂ) (s s' : ℕ → S) {m N : ℕ} (hmN : m ≤ N)
    (h : ∀ k, m ≤ k → k < N → s k = s' k) :
    influence V r s s' N = influence V r s s' m := by
  induction N, hmN using Nat.le_induction with
  | base => rfl
  | succ k hk ih =>
    rw [← ih fun j hj hjk => h j hj (by omega)]
    -- the shared last propagator cancels under the trace
    have e := trace_unitary_conj (hV (s' k)) (bathProp V s k * r * (bathProp V s' k)ᴴ)
    simp only [influence, bathProp, h k hk (by omega), conjTranspose_mul]
    simpa only [Matrix.mul_assoc] using e
```

In a path-sum simulation with a finite bath and unitary slices, a pair of paths that agrees from slice $m$ to the final slice therefore needs no bath propagation from slice $m$ onwards. The saving concerns the value of $F$ at that final slice. If the paths part again later, the shared interval can't in general be skipped, because its propagators need not commute with the later ones.

## A maximally mixed spin with phase kicks

A single bath spin shows both results in closed form. The system value is an angle $\theta\in\mathbb{R}$, and each slice applies

$$V(\theta)=\begin{pmatrix}e^{i\theta}&0\\0&e^{-i\theta}\end{pmatrix}=e^{i\theta\sigma_z},$$

where $\sigma_z$ is the Pauli matrix. The spin has no Hamiltonian of its own, only the coupling $-g\,q\,\sigma_z$ with a system coordinate $q$ and a coupling strength $g$, and the angle is then $\theta=g\,q\,\Delta t/\hbar$.

```lean
/-- The phase kick `diag (exp (iθ), exp (-iθ))` given to a bath spin by the system value `θ`. -/
def spinKick (θ : ℝ) : Matrix (Fin 2) (Fin 2) ℂ :=
  !![Complex.exp (θ * Complex.I), 0; 0, Complex.exp (-θ * Complex.I)]
```

The matrices are diagonal, so the exponentials multiply entry by entry and $V(a)V(b)=V(a+b)$.

```lean
/-- Successive phase kicks add their angles. -/
theorem spinKick_mul (a b : ℝ) : spinKick a * spinKick b = spinKick (a + b) := by
  have h1 : Complex.exp (a * Complex.I) * Complex.exp (b * Complex.I)
      = Complex.exp (((a + b : ℝ) : ℂ) * Complex.I) := by
    rw [← Complex.exp_add]; push_cast; ring_nf
  have h2 : Complex.exp (-a * Complex.I) * Complex.exp (-b * Complex.I)
      = Complex.exp (-((a + b : ℝ) : ℂ) * Complex.I) := by
    rw [← Complex.exp_add]; push_cast; ring_nf
  simp only [spinKick, Matrix.mul_fin_two, mul_zero, zero_mul, add_zero, zero_add, h1, h2]
```

Consequently $U_N=V\big(\sum_{k<N}s_k\big)$, which is `hp` in the proof below. Also $V(a)^\dagger=V(-a)$, which is `hs`, and the two rules together give unitarity: $V(\theta)^\dagger V(\theta)=V(0)=1$. For the maximally mixed state $r=\tfrac12 1$ and the summed path difference $\Delta=\sum_{k<N}(s_k-s'_k)$,

$$F_N=\tfrac12\operatorname{tr}V(\Delta)=\tfrac12\left(e^{i\Delta}+e^{-i\Delta}\right)=\cos\Delta .$$

```lean
/-- For a maximally mixed bath spin the phase kicks are unitary, and the influence functional
is the cosine of the summed difference of the two paths. -/
theorem influence_spin_witness (s s' : ℕ → ℝ) (N : ℕ) :
    (∀ θ, spinKick θ ∈ unitaryGroup (Fin 2) ℂ) ∧
      influence spinKick ((1 / 2 : ℂ) • 1) s s' N
        = (Real.cos (∑ k ∈ Finset.range N, (s k - s' k)) : ℂ) := by
  have h0 : spinKick 0 = 1 := by simp [spinKick, Matrix.one_fin_two]
  have hs : ∀ a, (spinKick a)ᴴ = spinKick (-a) := fun a => by
    ext i j
    fin_cases i <;> fin_cases j <;> simp [spinKick, ← Complex.exp_conj]
  have hp : ∀ (p : ℕ → ℝ) (M : ℕ),
      bathProp spinKick p M = spinKick (∑ k ∈ Finset.range M, p k) := fun p M => by
    induction M with
    | zero => simp [bathProp, h0]
    | succ k ih => rw [bathProp, ih, spinKick_mul, Finset.sum_range_succ, add_comm]
  refine ⟨fun θ => ?_, ?_⟩
  · rw [mem_unitaryGroup_iff', star_eq_conjTranspose, hs, spinKick_mul, neg_add_cancel, h0]
  · rw [influence, hp, hp, hs, Matrix.mul_smul, Matrix.mul_one, Matrix.smul_mul,
      spinKick_mul, ← sub_eq_add_neg, ← Finset.sum_sub_distrib, trace_smul,
      Complex.ofReal_cos, Complex.cos, spinKick, trace_fin_two_of, smul_eq_mul]
    ring

end

end DiscreteInfluenceFunctional
```

Slices on which the paths agree add nothing to $\Delta$. Because the angles of successive kicks add, $F_N$ depends on the paths only through $\Delta$, so here such slices can be skipped wherever they lie; for a final run of them this is the truncation result. At $\Delta=\pi/2$ the interference between the two paths is lost completely. At $\Delta=\pi$ the modulus is one again although the paths differ: there $U_N=-U'_N$, which is the equality case with $c=-1$.

## Which baths these statements describe

The bath is finite-dimensional and time is discrete. The coupling must be diagonal in the basis in which the system paths are written, so that the bath propagator of a slice depends only on the system value $x$. How it depends on $x$, and which bath operators occur, is free as long as each $V(x)$ is unitary. The oscillator bath of quantum Brownian motion has an infinite-dimensional Hilbert space, so it enters only after a cut to finitely many levels with propagators that are unitary on the space that is kept. The Gaussian expression for its influence functional, with noise and dissipation kernels, is neither used nor derived, and no continuous-time limit is taken.

```lean
#print axioms DiscreteInfluenceFunctional.norm_influence_le_one
#print axioms DiscreteInfluenceFunctional.norm_influence_eq_one_iff
#print axioms DiscreteInfluenceFunctional.influence_truncate
```

```
'DiscreteInfluenceFunctional.norm_influence_le_one' depends on axioms: [propext, Classical.choice, Quot.sound]
'DiscreteInfluenceFunctional.norm_influence_eq_one_iff' depends on axioms: [propext, Classical.choice, Quot.sound]
'DiscreteInfluenceFunctional.influence_truncate' depends on axioms: [propext, Classical.choice, Quot.sound]
```
